import Mathlib

/-!
# Stroh modes in a cubic half-space under periodic surface pressure

A cubic crystal fills x₂ > 0 below a cube face and carries the surface pressure P cos qx₁, q > 0 (static linear elasticity, plane strain, cube axes, no body forces, tension positive). A, B, G are the stiffnesses c₁₁, c₁₂, c₄₄, taken positive. Stroh modes u = (av1, av2)·exp[iq(x₁+px₂)], with av1 = −(B+G)p and av2 = A+Gp², satisfy equilibrium when the quartic p⁴+2·ks·p²+1 vanishes, where ks = (A²−B²−2BG)/(2AG). Write g(p) = A−Bp². For −1<ks<1 the roots are ±α±iβ, with α = √((1−ks)/2) and β = √((1+ks)/2); those with +iβ give stresses decaying with the scaled depth z = qx₂. The angle th defines ca = cos(th) = α and sb = sin(th) = β. The symbol t stands for α or for a second mode's p, as indicated. The theorems take p and t real and positive, although the physical roots are complex.
-/

open Real

namespace StrohModesInACubicHalf

/-- The coefficient ks of the Stroh quartic satisfies 1 + ks = (c₁₁ − c₁₂)(c₁₁ + c₁₂ + 2c₄₄)/(2c₁₁c₄₄). -/
theorem one_add_quartic_coefficient_factorization (A B G ks : ℝ) (hA : 0 < A) (hB : 0 < B) (hG : 0 < G)
    (eks : ks = (A ^ 2 - B ^ 2 - 2 * B * G) / (2 * A * G)) :
    1 + ks = (A - B) * (A + B + 2 * G) / (2 * A * G) := by
  subst eks
  field_simp
  ring

/-- The coefficient ks of the Stroh quartic satisfies 1 − ks = (c₁₁ + c₁₂)(2c₄₄ − c₁₁ + c₁₂)/(2c₁₁c₄₄). -/
theorem one_sub_quartic_coefficient_factorization (A B G ks : ℝ) (hA : 0 < A) (hB : 0 < B) (hG : 0 < G)
    (eks : ks = (A ^ 2 - B ^ 2 - 2 * B * G) / (2 * A * G)) :
    1 - ks = (A + B) * (2 * G - A + B) / (2 * A * G) := by
  subst eks
  field_simp
  ring

/-- With t standing for α, the product of p² − 2tp + 1 and p² + 2tp + 1 is the Stroh quartic with coefficient ks = 1 − 2t². -/
theorem stroh_quartic_factors_into_quadratics (p t : ℝ) (hp : 0 < p) (ht : 0 < t) :
    (p ^ 2 - 2 * t * p + 1) * (p ^ 2 + 2 * t * p + 1) = p ^ 4 + 2 * (1 - 2 * t ^ 2) * p ^ 2 + 1 := by
  ring

/-- The amplitude of a mode's shear stress σ₁₂ given by Hooke's law, divided by iq, equals c₄₄ g(p). -/
theorem mode_shear_stress_amplitude (A B G p av1 av2 : ℝ) (hA : 0 < A) (hB : 0 < B) (hG : 0 < G) (hp : 0 < p)
    (eav1 : av1 = (-(B + G)) * p) (eav2 : av2 = A + G * p ^ 2) :
    G * (p * av1 + av2) = G * (A - B * p ^ 2) := by
  subst eav2 eav1
  ring

/-- The amplitude of a mode's stress σ₁₁, divided by iq, equals −p times the corresponding shear amplitude c₄₄ g(p). -/
theorem mode_sigma11_eq_neg_p_mul_shear_stress (A B G p av1 av2 : ℝ) (hA : 0 < A) (hB : 0 < B) (hG : 0 < G) (hp : 0 < p)
    (eav1 : av1 = (-(B + G)) * p) (eav2 : av2 = A + G * p ^ 2) :
    A * av1 + B * p * av2 = (-p) * G * (A - B * p ^ 2) := by
  subst eav2 eav1
  ring

/-- The amplitude of σ₂₂ + σ₁₂/p for a mode, divided by iq, equals c₁₁c₄₄/p times the Stroh quartic. -/
theorem mode_sigma22_add_shear_div_p_proportional_to_quartic (A B G p av1 av2 ks : ℝ) (hA : 0 < A) (hB : 0 < B) (hG : 0 < G) (hp : 0 < p)
    (eav1 : av1 = (-(B + G)) * p) (eav2 : av2 = A + G * p ^ 2)
    (eks : ks = (A ^ 2 - B ^ 2 - 2 * B * G) / (2 * A * G)) :
    B * av1 + A * p * av2 + G * (A - B * p ^ 2) / p = A * G * (p ^ 4 + 2 * ks * p ^ 2 + 1) / p := by
  subst eks eav2 eav1
  field_simp
  ring

/-- For two modes with parameters p and t, the numerator that arises in their surface deflection, (c₁₁ + c₄₄p²) g(t) − (c₁₁ + c₄₄t²) g(p), equals c₁₁(c₁₂ + c₄₄)(p² − t²). -/
theorem two_mode_deflection_numerator (A B G p t : ℝ) (hA : 0 < A) (hB : 0 < B) (hG : 0 < G) (hp : 0 < p) (ht : 0 < t) :
    (A + G * p ^ 2) * (A - B * t ^ 2) - (A + G * t ^ 2) * (A - B * p ^ 2) = A * (B + G) * (p ^ 2 - t ^ 2) := by
  ring

/-- The expression c₁₁² + 2·ks·c₁₁c₁₂ + c₁₂², which arises as the denominator of the two-mode surface deflection, equals (c₁₁² − c₁₂²)(c₁₂ + c₄₄)/c₄₄. -/
theorem two_mode_deflection_denominator (A B G ks : ℝ) (hA : 0 < A) (hB : 0 < B) (hG : 0 < G)
    (eks : ks = (A ^ 2 - B ^ 2 - 2 * B * G) / (2 * A * G)) :
    A ^ 2 + 2 * ks * A * B + B ^ 2 = (A ^ 2 - B ^ 2) * (B + G) / G := by
  subst eks
  field_simp
  ring

/-- The Stroh quartic can be written as (p² − 1)² + 2(1 + ks)p². -/
theorem stroh_quartic_eq_square_add_multiple_of_p_sq (A B G p ks : ℝ) (hA : 0 < A) (hB : 0 < B) (hG : 0 < G) (hp : 0 < p)
    (eks : ks = (A ^ 2 - B ^ 2 - 2 * B * G) / (2 * A * G)) :
    (p ^ 2 - 1) ^ 2 + 2 * (1 + ks) * p ^ 2 = p ^ 4 + 2 * ks * p ^ 2 + 1 := by
  subst eks
  ring

/-- For the decaying solution, the z-derivative of −exp(−βz) sin(αz)/α, the depth profile of σ₁₂/(P sin qx₁), equals −exp(−βz)(cos αz − (β/α) sin αz), the depth profile of σ₁₁/(P cos qx₁). -/
theorem shear_profile_derivative_eq_sigma11_profile (z th ca sb : ℝ) (hz : 0 < z) (hth : 0 < th) (hne : cos th ≠ 0) (hne1 : ca ≠ 0)
    (eca : ca = cos th) (esb : sb = sin th) :
    deriv (fun z ↦ (-exp ((-sin th) * z)) * sin (cos th * z) / cos th) z = (-exp ((-sb) * z)) * (cos (ca * z) - sb / ca * sin (ca * z)) := by
  subst esb eca
  have hder : HasDerivAt (fun z ↦ (-exp ((-sin th) * z)) * sin (cos th * z) / cos th) _ z :=
    (((hasDerivAt_id' _).const_mul (-sin th)).exp.fun_neg.fun_mul ((hasDerivAt_id' _).const_mul (cos th)).sin).div_const (cos th)
  rw [hder.deriv]
  field_simp
  ring

/-- With Poisson's ratio ν = c₁₂/(c₁₁ + c₁₂) and Young's modulus E = (c₁₁ − c₁₂)(c₁₁ + 2c₁₂)/(c₁₁ + c₁₂), the plane-strain compliance (1 − ν²)/E equals c₁₁/(c₁₁² − c₁₂²), provided the denominators are nonzero. -/
theorem plane_strain_compliance_from_young_and_poisson (A B : ℝ) (hA : 0 < A) (hB : 0 < B) (hne : (A - B) * (A + 2 * B) / (A + B) ≠ 0)
    (hne1 : A ^ 2 - B ^ 2 ≠ 0) :
    (1 - (B / (A + B)) ^ 2) / ((A - B) * (A + 2 * B) / (A + B)) = A / (A ^ 2 - B ^ 2) := by
  grind

end StrohModesInACubicHalf
